import Mathlib

/-!
# Optimal Cl₂ dose time in cyclic etching of silicon

Silicon is etched in cycles: a Cl₂ dose of duration t, then a fixed overhead t₀ for ion removal and gas exchange. The chlorine coverage θ starts each cycle at 0 and is assumed to obey dθ/dt = k(1−θ). Each cycle removes the depth E_max(θ+sg), where sg is the coverage-independent sputtered depth divided by E_max (zero unless it appears). With x = kt and a = kt₀, the mean etch rate in units of E_max·k is (sg+1−exp(−x))/(x+a). Without sputtering, the optimal dose x satisfies a = exp(x)−1−x, and g = a/[x(x+a)] is its logarithmic sensitivity to a.

In the coverage theorem, kk is k and tt is t. In the temperature theorem, tt is the common absolute temperature of gas and surface, ea is the activation energy of sticking divided by Boltzmann's constant, and at fixed pressure k ∝ exp(−ea/tt)/√tt.
-/

open Real

namespace OptimalClDoseTimeInCyclic

/-- The coverage θ = 1 − exp(−kt) satisfies the adsorption law dθ/dt = k(1 − θ) for positive k and t. -/
theorem coverage_solves_first_order_adsorption_law (kk tt : ℝ) (hkk : 0 < kk) (htt : 0 < tt) :
    deriv (fun tt ↦ 1 - exp ((-kk) * tt)) tt = kk * (1 - (1 - exp ((-kk) * tt))) := by
  have hder : HasDerivAt (fun tt ↦ 1 - exp ((-kk) * tt)) _ tt :=
    ((hasDerivAt_id' _).const_mul (-kk)).exp.const_sub 1
  rw [hder.deriv]
  ring

/-- Without sputtering, the derivative of the scaled mean etch rate (1 − exp(−x))/(x + a) with respect to the scaled dose time x is exp(−x)(1 + x + a − exp(x))/(x + a)². -/
theorem mean_etch_rate_derivative (x a : ℝ) (hx : 0 < x) (ha : 0 < a) :
    deriv (fun x ↦ (1 - exp (-x)) / (x + a)) x = exp (-x) * (1 + x + a - exp x) / (x + a) ^ 2 := by
  have hder : HasDerivAt (fun x ↦ (1 - exp (-x)) / (x + a)) _ x :=
    ((hasDerivAt_id' _).fun_neg.exp.const_sub 1).fun_div ((hasDerivAt_id' _).add_const a) (by positivity)
  rw [hder.deriv]
  simp only [Real.exp_add, Real.exp_sub, Real.exp_neg]
  field_simp
  ring

/-- Without sputtering and under the optimum condition a = exp(x) − 1 − x, the scaled mean etch rate equals exp(−x), the scaled marginal rate of further dosing. -/
theorem mean_rate_equals_marginal_rate_at_optimum (x : ℝ) (hx : 0 < x) (hne : x + (exp x - 1 - x) ≠ 0) :
    (1 - exp (-x)) / (x + (exp x - 1 - x)) = exp (-x) := by
  simp only [Real.exp_add, Real.exp_sub, Real.exp_neg]
  field_simp
  ring

/-- With a = exp(x) − 1 − x, the denominator x(x + a) of the sensitivity g minus its numerator a equals x·exp(x) − exp(x) + 1. -/
theorem dose_sensitivity_denominator_minus_numerator (x : ℝ) (hx : 0 < x) :
    x * (x + (exp x - 1 - x)) - (exp x - 1 - x) = x * exp x - exp x + 1 := by
  ring

/-- The difference x·exp(x) − exp(x) + 1 between the denominator and the numerator of g has the derivative x·exp(x) with respect to x. -/
theorem derivative_of_sensitivity_denominator_minus_numerator (x : ℝ) (hx : 0 < x) :
    deriv (fun x ↦ x * exp x - exp x + 1) x = x * exp x := by
  have hder : HasDerivAt (fun x ↦ x * exp x - exp x + 1) _ x :=
    (((hasDerivAt_id' _).fun_mul (hasDerivAt_id' _).exp).fun_sub (hasDerivAt_id' _).exp).add_const 1
  rw [hder.deriv]
  ring

/-- For the temperature dependence exp(−ea/tt)/√tt of the adsorption rate constant at fixed pressure, the temperature tt times the derivative of its logarithm with respect to tt equals ea/tt − 1/2. -/
theorem temperature_exponent_of_activated_adsorption_rate (tt ea : ℝ) (htt : 0 < tt) (hea : 0 < ea) :
    tt * deriv (fun tt ↦ log (exp ((-ea) / tt) / √tt)) tt = ea / tt - 1 / 2 := by
  have hder : HasDerivAt (fun tt ↦ log (exp ((-ea) / tt) / √tt)) _ tt :=
    (((hasDerivAt_const _ (-ea)).fun_div (hasDerivAt_id' _) (by positivity)).exp.fun_div ((hasDerivAt_id' _).sqrt (by positivity)) (by positivity)).log (by positivity)
  rw [hder.deriv]
  field_simp
  rw [Real.sq_sqrt (by positivity)]
  ring

/-- With a relative sputtered depth sg, the derivative of the scaled mean etch rate (sg + 1 − exp(−x))/(x + a) with respect to x is exp(−x)(1 + x + a − (1 + sg)exp(x))/(x + a)². -/
theorem mean_etch_rate_derivative_with_sputtering (x a sg : ℝ) (hx : 0 < x) (ha : 0 < a) (hsg : 0 < sg) :
    deriv (fun x ↦ (sg + 1 - exp (-x)) / (x + a)) x = exp (-x) * (1 + x + a - (1 + sg) * exp x) / (x + a) ^ 2 := by
  have hder : HasDerivAt (fun x ↦ (sg + 1 - exp (-x)) / (x + a)) _ x :=
    ((hasDerivAt_id' _).fun_neg.exp.const_sub (sg + 1)).fun_div ((hasDerivAt_id' _).add_const a) (by positivity)
  rw [hder.deriv]
  simp only [Real.exp_add, Real.exp_sub, Real.exp_neg]
  field_simp
  ring

end OptimalClDoseTimeInCyclic
